import Mathlib

/-!
# The charge neutrality level as a state-weighted mean of the band centres

Every orbital of a semiconductor couples weakly and equally to a metallic reservoir. A zero in the gap of the local Green function G(E) = ∫D(ε)/(E−ε) dε, with D the density of states, is the charge neutrality level. Lumping valence and conduction states at their mean energies Eᵥ and E꜀ gives G₀, with zero E₀.

In the first theorem x is the energy E, a = Eᵥ, d = E꜀, and nv, nc count valence and conduction states per formula unit and spin. In the second and third, a = Eᵥ, d = E꜀−Eᵥ and p = nv/nc, so E₀ = (p(a+d)+a)/(p+1). In the last, x and d are the energy E and a state's energy ε, both measured from the mean energy of that state's band. All variables are assumed positive.
-/

open Real

namespace TheChargeNeutralityLevelAsA

/-- Away from the two band centres, the lumped Green function nv/(E − Eᵥ) + nc/(E − E꜀) equals the linear numerator (nv + nc)E − nv·E꜀ − nc·Eᵥ divided by (E − Eᵥ)(E − E꜀). -/
theorem lumped_green_function_over_common_denominator (x a d nv nc : ℝ) (hx : 0 < x) (ha : 0 < a) (hd : 0 < d) (hnv : 0 < nv) (hnc : 0 < nc)
    (hne : x - a ≠ 0) (hne1 : x - d ≠ 0) (hne2 : (x - a) * (x - d) ≠ 0) :
    nv / (x - a) + nc / (x - d) = ((nv + nc) * x - nv * d - nc * a) / ((x - a) * (x - d)) := by
  field_simp
  ring

/-- The weighted mean E₀ equals the midpoint of the two band centres plus half their separation times (p − 1)/(p + 1), where p is the ratio of valence to conduction states. -/
theorem weighted_mean_eq_midpoint_plus_shift (a d p : ℝ) (ha : 0 < a) (hd : 0 < d) (hp : 0 < p) :
    (p * (a + d) + a) / (p + 1) = a + d / 2 + d / 2 * (p - 1) / (p + 1) := by
  field_simp
  ring

/-- At fixed band centres, the derivative of the weighted mean E₀ with respect to the state ratio p is the separation of the centres divided by (1 + p)². -/
theorem deriv_weighted_mean_wrt_state_ratio (a d p : ℝ) (ha : 0 < a) (hd : 0 < d) (hp : 0 < p) :
    deriv (fun p ↦ (p * (a + d) + a) / (p + 1)) p = d / (1 + p) ^ 2 := by
  have hder : HasDerivAt (fun p ↦ (p * (a + d) + a) / (p + 1)) _ p :=
    (((hasDerivAt_id' _).mul_const (a + d)).add_const a).fun_div ((hasDerivAt_id' _).add_const 1) (by positivity)
  rw [hder.deriv]
  ring

/-- For distinct energies E and ε lying x and d above a band centre, 1/(E − ε) is exactly the sum of the lumped term 1/x, the linear term d/x² and the remainder d²/(x²(E − ε)). -/
theorem inverse_distance_expansion_about_band_centre (x d : ℝ) (hx : 0 < x) (hd : 0 < d) (hne : x - d ≠ 0) (hne1 : x ^ 2 * (x - d) ≠ 0) :
    1 / (x - d) = 1 / x + d / x ^ 2 + d ^ 2 / (x ^ 2 * (x - d)) := by
  field_simp
  ring

end TheChargeNeutralityLevelAsA
